import Mathlib

/-!
# Grain growth and thermal stress in a copper via in silicon

A long copper via of radius a is bonded into much wider silicon. Both are isotropic and linearly elastic, strains are small, and tensile stress is positive. Copper has Lamé constants la and gc, silicon ls and gs; gc and gs are the shear moduli. Displacements are measured from freely expanded silicon, which holds the total axial strain at zero. The misfit em is the strain free copper would have relative to this silicon. In the via, eh is the total transverse strain and sz the axial stress; ph1 is the interface pressure, and r the distance from the axis.

Grain growth shrinks free copper by the linear strain eg > 0. The expansion coefficient of copper minus that of silicon is da. Grain boundaries have excess volume w per unit area, d is the edge of cubic grains, and l0 is the initial mean intercept between boundaries along random lines.
-/

open Real

namespace GrainGrowthAndThermalStressIn

/-- For a radial displacement in the silicon that falls off as 1/r, the radial stress at the via wall equals minus the interface pressure ph1. -/
theorem silicon_radial_stress_at_interface_eq_neg_pressure (la gc gs ls em a ph1 : ℝ) (hla : 0 < la) (hgc : 0 < gc) (hgs : 0 < gs) (hls : 0 < ls)
    (hem : 0 < em) (ha : 0 < a) (eph1 : ph1 = (3 * la + 2 * gc) * gs * em / (la + gc + gs)) :
    (ls + 2 * gs) * deriv (fun r ↦ (3 * la + 2 * gc) * em / (2 * (la + gc + gs)) * a ^ 2 / r) a + ls * ((3 * la + 2 * gc) * em / (2 * (la + gc + gs)) * a ^ 2 / a) / a = -ph1 := by
  subst eph1
  have hder : HasDerivAt (fun r ↦ (3 * la + 2 * gc) * em / (2 * (la + gc + gs)) * a ^ 2 / r) _ a :=
    (hasDerivAt_const _ ((3 * la + 2 * gc) * em / (2 * (la + gc + gs)) * a ^ 2)).fun_div (hasDerivAt_id' _) (by positivity)
  rw [hder.deriv]
  field_simp
  ring

/-- Hooke's law, applied to the elastic strains in the copper, gives the axial stress sz in terms of the misfit and the elastic constants. -/
theorem via_axial_stress_from_misfit (la gc gs em eh sz : ℝ) (hla : 0 < la) (hgc : 0 < gc) (hgs : 0 < gs) (hem : 0 < em)
    (eeh : eh = (3 * la + 2 * gc) * em / (2 * (la + gc + gs)))
    (esz : sz = (-(3 * la + 2 * gc)) * (gc + gs) * em / (la + gc + gs)) :
    la * (2 * (eh - em) - em) - 2 * gc * em = sz := by
  subst esz eeh
  field_simp
  ring

/-- After grain growth, the axial stress in the via is zero at a temperature eg/da above the initial stress-free temperature. -/
theorem via_axial_stress_zero_at_shifted_temperature (la gc gs da eg : ℝ) (hla : 0 < la) (hgc : 0 < gc) (hgs : 0 < gs) (hda : 0 < da)
    (heg : 0 < eg) :
    (-(3 * la + 2 * gc)) * (gc + gs) * (da * (eg / da) - eg) / (la + gc + gs) = 0 := by
  field_simp
  ring

/-- For cubic grains, whose mean intercept is 2d/3, the linear strain due to boundaries, 2w/3 divided by the mean intercept, equals w/d. -/
theorem boundary_strain_of_cubic_grains (w d : ℝ) (hw : 0 < w) (hd : 0 < d) :
    2 * w / (3 * (2 * d / 3)) = w / d := by
  ring

/-- When the mean intercept doubles from l0, its reciprocal falls by half of the initial value 1/l0. -/
theorem reciprocal_intercept_drop_on_doubling (l0 : ℝ) (hl0 : 0 < l0) :
    1 / l0 - 1 / (2 * l0) = 1 / (2 * l0) := by
  ring

end GrainGrowthAndThermalStressIn
